import Mathlib

/-!
# The apparent speed of the Robert–Bonamy parabolic path in a Lennard-Jones potential

Two molecules of reduced mass mm and initial relative speed vv collide classically in the Lennard-Jones potential V(r) = 4·ee·[(ss/r)¹² − (ss/r)⁶], where ee is the well depth and ss the distance at which V vanishes. Near the distance of closest approach rc, reached at t = 0, the separation obeys r² = rc² + vp2·t² + O(t⁴); vp2 is the squared apparent speed of the Robert–Bonamy parabolic path. By Newton's equation, vp2 is the squared actual speed at rc plus the force term −rc·V′(rc)/mm. With u = r² and impact parameter b, conservation of energy and angular momentum gives (du/dt)² = 4·vv²·[g(u) − b²], where g(u) = u − (8·ee/(mm·vv²))·(ss¹²/u⁵ − ss⁶/u²). The symbol w stands for (ss/rc)⁶. The quantities ee, ss, mm, vv, rc and w are positive. The theorems are calculus and algebra steps in evaluating vp2.
-/

open Real

namespace TheApparentSpeedOfTheRobert

/-- The distance rc times the radial Lennard-Jones force −V′(rc), divided by the reduced mass mm, equals (8·ee/mm)·[6(ss/rc)¹² − 3(ss/rc)⁶]. -/
theorem lennard_jones_force_term_at_closest_approach (ee ss mm rc : ℝ) (hee : 0 < ee) (hss : 0 < ss) (hmm : 0 < mm) (hrc : 0 < rc) :
    (-rc) * deriv (fun rc ↦ 4 * ee * ((ss / rc) ^ 12 - (ss / rc) ^ 6)) rc / mm = 8 * ee / mm * (6 * (ss / rc) ^ 12 - 3 * (ss / rc) ^ 6) := by
  have hder : HasDerivAt (fun rc ↦ 4 * ee * ((ss / rc) ^ 12 - (ss / rc) ^ 6)) _ rc :=
    ((((hasDerivAt_const _ ss).fun_div (hasDerivAt_id' _) (by positivity)).fun_pow 12).fun_sub (((hasDerivAt_const _ ss).fun_div (hasDerivAt_id' _) (by positivity)).fun_pow 6)).const_mul (4 * ee)
  rw [hder.deriv]
  grind

/-- The squared initial speed vv² times the slope dg/du at the turning point u = rc² equals the squared apparent speed, given as vp2 = vv² + (8·ee/mm)·[5(ss/rc)¹² − 2(ss/rc)⁶]. -/
theorem apparent_speed_sq_eq_initial_speed_sq_mul_slope (vv ee ss mm rc vp2 : ℝ) (hvv : 0 < vv) (hee : 0 < ee) (hss : 0 < ss) (hmm : 0 < mm)
    (hrc : 0 < rc)
    (evp2 : vp2 = vv ^ 2 + 8 * ee / mm * (5 * (ss / rc) ^ 12 - 2 * (ss / rc) ^ 6)) :
    vv ^ 2 * deriv (fun u ↦ u - 8 * ee / (mm * vv ^ 2) * (ss ^ 12 / u ^ 5 - ss ^ 6 / u ^ 2)) (rc ^ 2) = vp2 := by
  subst evp2
  have hder : HasDerivAt (fun u ↦ u - 8 * ee / (mm * vv ^ 2) * (ss ^ 12 / u ^ 5 - ss ^ 6 / u ^ 2)) _ (rc ^ 2) :=
    (hasDerivAt_id' _).fun_sub ((((hasDerivAt_const _ (ss ^ 12)).fun_div ((hasDerivAt_id' _).fun_pow 5) (by positivity)).fun_sub ((hasDerivAt_const _ (ss ^ 6)).fun_div ((hasDerivAt_id' _).fun_pow 2) (by positivity))).const_mul (8 * ee / (mm * vv ^ 2)))
  rw [hder.deriv]
  field_simp
  ring

/-- The bracket 5w² − 2w in the squared apparent speed equals 5(w − 1/5)² − 1/5. -/
theorem apparent_speed_bracket_completed_square (w : ℝ) (hw : 0 < w) :
    5 * w ^ 2 - 2 * w = 5 * (w - 1 / 5) ^ 2 - 1 / 5 := by
  ring

end TheApparentSpeedOfTheRobert
